import Mathlib

/-!
# The relaxation line of a cubic (001) layer in reciprocal space

A cubic layer of fixed composition lies on a (001) cubic substrate. Its in-plane strain s, relative to the relaxed layer, is equal along both in-plane cube axes, and its normal stress vanishes. Linear elasticity then gives the strain along [001] as −D·s, with D = 2C₁₂/C₁₁ from the layer's stiffnesses. Where b appears, this strain is taken as −D·s + b·s² instead.

A diffraction peak is identified with its reciprocal-lattice point. Qx and Qz are the in-plane and [001] components of the scattering vector of the relaxed layer; strain divides each by one plus the strain along its direction. f is the in-plane strain of the layer when fully strained to the substrate, and a is the lattice parameter of the relaxed layer.
-/

open Real

namespace TheRelaxationLineOfACubic

/-- For a layer under in-plane tension, the straight line from the relaxed to the strained peak has slope −D times the ratio of the [001] to the in-plane component of the strained scattering vector. -/
theorem chord_slope_from_relaxed_to_strained_peak (s D Qx Qz : ℝ) (hs : 0 < s) (hD : 0 < D) (hQx : 0 < Qx) (hQz : 0 < Qz)
    (hne : Qx / (1 + s) - Qx ≠ 0) (hne1 : 1 - D * s ≠ 0) :
    (Qz / (1 - D * s) - Qz) / (Qx / (1 + s) - Qx) = (-D) * (Qz / (1 - D * s)) / (Qx / (1 + s)) := by
  grind

/-- The tangent slope of the peak's path, relative to its value at the relaxed point, is ((1 + s)/(1 − D·s))². Its derivative with respect to s at s = 0 is 2(1 + D). -/
theorem tangent_slope_factor_deriv_at_zero_strain (D : ℝ) (hD : 0 < D) (hne : 1 - D * 0 ≠ 0) :
    deriv (fun s ↦ ((1 + s) / (1 - D * s)) ^ 2) 0 = 2 * (1 + D) := by
  have hder : HasDerivAt (fun s ↦ ((1 + s) / (1 - D * s)) ^ 2) _ 0 :=
    (((hasDerivAt_id' _).const_add 1).fun_div (((hasDerivAt_id' _).const_mul D).const_sub 1) (by positivity)).fun_pow 2
  rw [hder.deriv]
  ring

/-- With the strain −D·s + b·s² along [001], the slope of the chord from the relaxed to the strained peak is taken relative to −D·Qz/Qx. The derivative of this ratio with respect to s at s = 0 is 1 + D − b/D. -/
theorem chord_slope_factor_deriv_with_quadratic_strain (D b : ℝ) (hD : 0 < D) (hb : 0 < b) (hne : 1 - D * 0 + b * 0 ^ 2 ≠ 0) :
    deriv (fun s ↦ (1 - b * s / D) * (1 + s) / (1 - D * s + b * s ^ 2)) 0 = 1 + D - b / D := by
  have hder : HasDerivAt (fun s ↦ (1 - b * s / D) * (1 + s) / (1 - D * s + b * s ^ 2)) _ 0 :=
    (((((hasDerivAt_id' _).const_mul b).div_const D).const_sub 1).fun_mul ((hasDerivAt_id' _).const_add 1)).fun_div ((((hasDerivAt_id' _).const_mul D).const_sub 1).fun_add (((hasDerivAt_id' _).fun_pow 2).const_mul b)) (by positivity)
  rw [hder.deriv]
  ring

/-- For tensile s and f, the in-plane distance of the peak from its fully strained position, as a fraction of the distance from there to the relaxed position, is the degree of relaxation 1 − s/f divided by 1 + s. -/
theorem peak_interval_fraction_eq_relaxation_div_one_add_strain (s Qx f : ℝ) (hs : 0 < s) (hQx : 0 < Qx) (hf : 0 < f) (hne : Qx - Qx / (1 + f) ≠ 0) :
    (Qx / (1 + s) - Qx / (1 + f)) / (Qx - Qx / (1 + f)) = (1 - s / f) / (1 + s) := by
  grind

/-- For a layer under in-plane tension, the mean of the out-of-plane and in-plane lattice parameters with weights 1 and D equals the relaxed lattice parameter a. -/
theorem relaxed_lattice_parameter_eq_weighted_mean (s D a : ℝ) (hs : 0 < s) (hD : 0 < D) (ha : 0 < a) :
    (a * (1 - D * s) + D * a * (1 + s)) / (1 + D) = a := by
  field_simp
  ring

end TheRelaxationLineOfACubic
